import Mathlib

/-!
# Strain energy and threshold field of a clamped piezoelectric nitride layer

A c-plane wurtzite nitride layer is clamped in the plane to a thick buffer, and its top surface is free of traction. Linear piezoelectricity holds, with a uniform vertical field f3, positive along +c. Strains are measured from the free layer at zero field: s1 is the common in-plane strain, s3 the vertical strain, and s3f its value at zero vertical stress. c11, c12, c13 and c33 are the stiffnesses at constant field, q31 and q33 the piezoelectric stress coefficients, k33 the permittivity at constant strain, and p0 the polarization at zero strain and field. The electric enthalpy is the free energy per volume minus f3 times the electric displacement; gh is its value at s3f. With the surface free, Ms is the biaxial modulus and ps the in-plane stress per unit field at fixed s1. sc is the threshold in-plane stress for relaxation.
-/

open Real

namespace StrainEnergyAndThresholdFieldOf

/-- At fixed in-plane strain and field, the derivative of the electric enthalpy with respect to the vertical strain is zero at the free-surface value s3f. -/
theorem deriv_enthalpy_vertical_strain_eq_zero (c11 c12 c13 c33 q31 q33 s1 f3 k33 p0 s3f : ℝ) (hc11 : 0 < c11) (hc12 : 0 < c12)
    (hc13 : 0 < c13) (hc33 : 0 < c33) (es3f : s3f = (q33 * f3 - 2 * c13 * s1) / c33) :
    deriv (fun s3 ↦ (c11 * (s1 ^ 2 + s1 ^ 2) + 2 * c12 * s1 * s1 + 2 * c13 * (s1 + s1) * s3 + c33 * s3 ^ 2) / 2 - (q31 * (s1 + s1) + q33 * s3) * f3 - k33 * f3 ^ 2 / 2 - p0 * f3) s3f = 0 := by
  subst es3f
  have hder : HasDerivAt (fun s3 ↦ (c11 * (s1 ^ 2 + s1 ^ 2) + 2 * c12 * s1 * s1 + 2 * c13 * (s1 + s1) * s3 + c33 * s3 ^ 2) / 2 - (q31 * (s1 + s1) + q33 * s3) * f3 - k33 * f3 ^ 2 / 2 - p0 * f3) _ ((q33 * f3 - 2 * c13 * s1) / c33) :=
    (((((((hasDerivAt_id' _).const_mul (2 * c13 * (s1 + s1))).const_add (c11 * (s1 ^ 2 + s1 ^ 2) + 2 * c12 * s1 * s1)).fun_add (((hasDerivAt_id' _).fun_pow 2).const_mul c33)).div_const 2).fun_sub ((((hasDerivAt_id' _).const_mul q33).const_add (q31 * (s1 + s1))).mul_const f3)).sub_const (k33 * f3 ^ 2 / 2)).sub_const (p0 * f3)
  rw [hder.deriv]
  grind

/-- With the vertical strain at its free-surface value, the electric enthalpy is the biaxial modulus times the squared in-plane strain, plus a coupling term 2 ps f3 s1 and terms that depend on the field alone. -/
theorem free_surface_enthalpy_eq (c11 c12 c13 c33 q31 q33 s1 f3 k33 p0 Ms s3f gh ps : ℝ) (hc11 : 0 < c11) (hc12 : 0 < c12)
    (hc13 : 0 < c13) (hc33 : 0 < c33) (eMs : Ms = c11 + c12 - 2 * c13 ^ 2 / c33)
    (es3f : s3f = (q33 * f3 - 2 * c13 * s1) / c33)
    (egh : gh = (c11 * (s1 ^ 2 + s1 ^ 2) + 2 * c12 * s1 * s1 + 2 * c13 * (s1 + s1) * s3f + c33 * s3f ^ 2) / 2 - (q31 * (s1 + s1) + q33 * s3f) * f3 - k33 * f3 ^ 2 / 2 - p0 * f3)
    (eps : ps = c13 * q33 / c33 - q31) :
    gh = Ms * s1 ^ 2 + 2 * ps * f3 * s1 - (k33 + q33 ^ 2 / c33) * f3 ^ 2 / 2 - p0 * f3 := by
  subst eps egh es3f eMs
  field_simp
  ring

/-- With the vertical strain at its free-surface value, the elastic quadratic form in the total strains equals Ms s1² plus a term in the square of the field. It has no term linear in the field. -/
theorem total_strain_quadratic_form_eq (c11 c12 c13 c33 q33 s1 f3 Ms s3f : ℝ) (hc11 : 0 < c11) (hc12 : 0 < c12) (hc13 : 0 < c13)
    (hc33 : 0 < c33) (eMs : Ms = c11 + c12 - 2 * c13 ^ 2 / c33)
    (es3f : s3f = (q33 * f3 - 2 * c13 * s1) / c33) :
    (c11 + c12) * s1 ^ 2 + 2 * c13 * s1 * s3f + c33 * s3f ^ 2 / 2 = Ms * s1 ^ 2 + q33 ^ 2 * f3 ^ 2 / (2 * c33) := by
  subst es3f eMs
  field_simp
  ring

/-- The field at which the in-plane stress reaches sc is (sc − Ms s1)/ps. Its derivative with respect to q33, with the stiffnesses, q31, s1 and sc fixed, is −c13/(c33 ps) times this field. -/
theorem deriv_threshold_field_wrt_q33 (c11 c12 c13 c33 sc q31 q33 s1 Ms ps : ℝ) (hc11 : 0 < c11) (hc12 : 0 < c12)
    (hc13 : 0 < c13) (hc33 : 0 < c33) (hsc : 0 < sc) (hne : c13 * q33 / c33 - q31 ≠ 0)
    (hne1 : ps ≠ 0) (hne2 : c33 * ps ≠ 0) (eMs : Ms = c11 + c12 - 2 * c13 ^ 2 / c33)
    (eps : ps = c13 * q33 / c33 - q31) :
    deriv (fun q33 ↦ (sc - (c11 + c12 - 2 * c13 ^ 2 / c33) * s1) / (c13 * q33 / c33 - q31)) q33 = (-(c13 / (c33 * ps))) * (sc - Ms * s1) / ps := by
  subst eps eMs
  have hder : HasDerivAt (fun q33 ↦ (sc - (c11 + c12 - 2 * c13 ^ 2 / c33) * s1) / (c13 * q33 / c33 - q31)) _ q33 :=
    (hasDerivAt_const _ (sc - (c11 + c12 - 2 * c13 ^ 2 / c33) * s1)).fun_div ((((hasDerivAt_id' _).const_mul c13).div_const c33).sub_const q31) hne
  rw [hder.deriv]
  field_simp
  ring

end StrainEnergyAndThresholdFieldOf
